import Mathlib

/-!
# Vibrational autoionisation: Rydberg level spacing and two-quantum coupling

A Rydberg electron is bound to an ion core in level v of a harmonic vibration with displacement Q, reduced mass m and angular frequency ω; q² = ħ/(2mω). The electron can escape by taking up vibrational energy. One partial wave is considered, with an energy-independent quantum defect μ(Q) = μ₀ + μ′Q + ½μ″Q² + …. Vibrational channels are coupled by K(j,j′), the matrix elements of tan πμ(Q) between oscillator states.

The variable x is the electron's effective quantum number, so −1/x² is its energy in units of the Rydberg energy. Further, m1 = μ′ = dμ/dQ and m2 = μ″ = d²μ/dQ², both at Q = 0, and tt = tan πμ₀. Finally, tau = tan πν, where ν is the effective quantum number in channel v − 1, taken to be closed (the electron cannot escape in it).
-/

open Real

namespace VibrationalAutoionisationRydbergLevelSpacingAnd

/-- For x > 0, the derivative of the Rydberg level energy −1/x² with respect to the effective quantum number x is 2/x³, the level spacing of the series in units of the Rydberg energy. -/
theorem rydberg_energy_derivative (x : ℝ) (hx : 0 < x) :
    deriv (fun x ↦ (-1) / x ^ 2) x = 2 / x ^ 3 := by
  have hder : HasDerivAt (fun x ↦ (-1) / x ^ 2) _ x :=
    (hasDerivAt_const _ (-1)).fun_div ((hasDerivAt_id' _).fun_pow 2) (by positivity)
  rw [hder.deriv]
  field_simp
  ring

/-- For positive m1, m2, tt and tau, the direct Δv = −2 coupling K(v−2,v) minus the term K(v−2,v−1)K(v−1,v)/(tt + tau) for the path through channel v − 1, both written at second order in q and divided by q²√[v(v−1)], equals π(1 + tt²)(m2/2 + π·m1²·D), where D = tt − (1 + tt²)/(tt + tau). -/
theorem two_quantum_coupling_factorisation (m1 m2 tt tau : ℝ) (hm1 : 0 < m1) (hm2 : 0 < m2) (htt : 0 < tt) (htau : 0 < tau) :
    π * (1 + tt ^ 2) * (m2 / 2 + π * tt * m1 ^ 2) - π ^ 2 * (1 + tt ^ 2) ^ 2 * m1 ^ 2 / (tt + tau) = π * (1 + tt ^ 2) * (m2 / 2 + π * m1 ^ 2 * (tt - (1 + tt ^ 2) / (tt + tau))) := by
  ring

end VibrationalAutoionisationRydbergLevelSpacingAnd
